import Mathlib

/-!
# Squared lengths of direct and reciprocal vectors of a hexagonal net

A graphene sheet is modelled as a planar honeycomb net with lattice parameter L > 0. In Cartesian components its basis vectors are a₁ = L(1, 0) and a₂ = L(−1/2, √3/2). The reciprocal basis, defined by bᵢ·aⱼ = δᵢⱼ without a factor 2π, is b₁ = (1/L)(1, 1/√3), b₂ = (1/L)(0, 2/√3).

The symbols p and q are the coefficients of a reciprocal vector H = p b₁ + q b₂, and u and v are those of a direct vector R = u a₁ + v a₂. Lattice points have integer coefficients; the theorems take p, q, u and v to be positive real numbers. The Cartesian components of H and R that follow from these bases are taken as given, and the theorems simplify the sums of their squares.
-/

open Real

namespace SquaredLengthsOfDirectAndReciprocal

/-- For positive L, p and q, the reciprocal vector H with Cartesian components p/L and (p + 2q)/(√3 L) has squared length 4(p² + pq + q²)/(3L²). -/
theorem hexagonal_reciprocal_vector_squared_length (L p q : ℝ) (hL : 0 < L) (hp : 0 < p) (hq : 0 < q) :
    (p / L) ^ 2 + ((p + 2 * q) / (√3 * L)) ^ 2 = 4 * (p ^ 2 + p * q + q ^ 2) / (3 * L ^ 2) := by
  field_simp
  rw [Real.sq_sqrt (by positivity)]
  ring

/-- For positive L, u and v, the direct vector R with Cartesian components L(u − v/2) and √3 Lv/2 has squared length L²(u² − uv + v²). -/
theorem hexagonal_direct_vector_squared_length (L u v : ℝ) (hL : 0 < L) (hu : 0 < u) (hv : 0 < v) :
    (L * (u - v / 2)) ^ 2 + (√3 * L * v / 2) ^ 2 = L ^ 2 * (u ^ 2 - u * v + v ^ 2) := by
  field_simp
  rw [Real.sq_sqrt (by positivity)]
  ring

end SquaredLengthsOfDirectAndReciprocal
